import Mathlib

/-!
# Mean-field Gibbs energy of the pressure-driven spin crossover in FeCO₃

Each Fe²⁺ ion in FeCO₃ is either high-spin (HS) or low-spin (LS). In the mean-field model the ions are statistically independent, and each is HS with probability x. An ion has z equivalent iron neighbours, and a pair has energy eHH, eLL or eHL according to the states of its members.

G is the molar Gibbs energy apart from a term independent of x. In it, D = ΔH + pΔV − TΔS, where ΔH (enthalpy at zero pressure), ΔV (volume) and ΔS (entropy without the mixing part) are molar differences, HS minus LS. Gam = N_A·z·(eHL − (eHH + eLL)/2) is the cooperative parameter, rt is the gas constant times temperature, and mix = x ln x + (1 − x) ln(1 − x). The order parameter is m = 2x − 1, and mixm is mix written in m.
-/

open Real

namespace MeanFieldGibbsEnergyOfThe

/-- The mean pair energy per ion is the sum of a part linear in the HS fraction x and a cooperative part proportional to x(1 − x). The cooperative part contains the energy of a mixed pair minus the average energy of the two like pairs. -/
theorem pair_energy_eq_linear_add_cooperative (x z eHH eLL eHL : ℝ) (hx : 0 < x) (hz : 0 < z) (heHH : 0 < eHH) (heLL : 0 < eLL)
    (heHL : 0 < eHL) :
    z / 2 * (x ^ 2 * eHH + (1 - x) ^ 2 * eLL + 2 * x * (1 - x) * eHL) = z / 2 * (x * eHH + (1 - x) * eLL) + z * x * (1 - x) * (eHL - (eHH + eLL) / 2) := by
  ring

/-- The Gibbs energies at HS fractions x and 1 − x differ by (2x − 1)D. -/
theorem gibbs_energy_sub_mirror_state (x D Gam rt mix G : ℝ) (hx : 0 < x) (hD : 0 < D) (hGam : 0 < Gam) (hrt : 0 < rt)
    (emix : mix = x * log x + (1 - x) * log (1 - x))
    (eG : G = D * x + Gam * x * (1 - x) + rt * mix) :
    G - (D * (1 - x) + Gam * (1 - x) * (1 - (1 - x)) + rt * ((1 - x) * log (1 - x) + (1 - (1 - x)) * log (1 - (1 - x)))) = (2 * x - 1) * D := by
  subst eG emix
  ring

/-- Written in the order parameter m, the Gibbs energy consists of a constant, a term linear in m, a term quadratic in m and the mixing term. -/
theorem gibbs_energy_in_order_parameter (m D Gam rt mixm : ℝ) (hm : 0 < m) (hD : 0 < D) (hGam : 0 < Gam) (hrt : 0 < rt)
    (emixm : mixm = (1 + m) / 2 * log ((1 + m) / 2) + (1 - m) / 2 * log ((1 - m) / 2)) :
    D * ((1 + m) / 2) + Gam * ((1 + m) / 2) * (1 - (1 + m) / 2) + rt * ((1 + m) / 2 * log ((1 + m) / 2) + (1 - (1 + m) / 2) * log (1 - (1 + m) / 2)) = D / 2 + Gam / 4 + D * m / 2 - Gam * m ^ 2 / 4 + rt * mixm := by
  subst emixm
  ring

end MeanFieldGibbsEnergyOfThe
